import Mathlib

/-!
# Slope of the mean reading of a photoelectron-counting pixel

A pixel collects photoelectrons during one exposure. Their number is Poisson distributed with mean H, where H > 0. The readout adds no noise and raises the output code by one per electron, starting from 0 for an empty pixel. Counts above the full well, the largest code the pixel can give, are clipped to it. Averaging the clipped count over the Poisson distribution gives the mean reading: 1 − exp(−H) for a full well of 1 (a one-bit pixel) and 2 − exp(−H)·(2 + H) for a full well of 2. These two expressions are taken as the starting point, and their derivatives with respect to H are computed.
-/

open Real

namespace SlopeOfTheMeanReadingOf

/-- For a pixel with full well 1, the mean reading 1 − exp(−H) has the slope exp(−H) with respect to the mean photoelectron number H. -/
theorem deriv_mean_reading_full_well_one (H : ℝ) (hH : 0 < H) :
    deriv (fun H ↦ 1 - exp (-H)) H = exp (-H) := by
  have hder : HasDerivAt (fun H ↦ 1 - exp (-H)) _ H :=
    (hasDerivAt_id' _).fun_neg.exp.const_sub 1
  rw [hder.deriv]
  ring

/-- For a pixel with full well 2, the mean reading 2 − exp(−H)·(2 + H) has the slope exp(−H)·(1 + H) with respect to the mean photoelectron number H. -/
theorem deriv_mean_reading_full_well_two (H : ℝ) (hH : 0 < H) :
    deriv (fun H ↦ 2 - exp (-H) * (2 + H)) H = exp (-H) * (1 + H) := by
  have hder : HasDerivAt (fun H ↦ 2 - exp (-H) * (2 + H)) _ H :=
    ((hasDerivAt_id' _).fun_neg.exp.fun_mul ((hasDerivAt_id' _).const_add 2)).const_sub 2
  rw [hder.deriv]
  ring

end SlopeOfTheMeanReadingOf
